import Mathlib

/-!
# Transconductance, series resistance and Y-function threshold error in a FinFET with rough sidewalls

The linear-regime drain current of an n-channel FinFET is modelled as cur = b·vd·v/(1 + t1·v + t2·v²). Here v is the overdrive (gate voltage minus true threshold), vd the drain voltage, b the gain factor, and t1 and t2 the denominator's linear and quadratic coefficients, with t2 describing sidewall roughness scattering. The transconductance gm is the current's derivative with respect to v. For t2·v² < 1, the tangent to Y = cur/√gm at v yields an extracted threshold too high by t2·v³; this is taken as given here. A series resistance r is assumed to add to vd/cur. The denominator is taken proportional to the total scattering rate, so by Matthiessen's rule extra gate-independent scattering adds a constant k to it. The quantities v, vd, b, t1, t2, r and k are positive.
-/

open Real

namespace TransconductanceSeriesResistanceAndYFunction

/-- Differentiating the model drain current with respect to the overdrive gives the transconductance gm = b·vd·(1 − t2·v²)/(1 + t1·v + t2·v²)². -/
theorem transconductance_of_model_current (v t2 b t1 vd gm : ℝ) (hv : 0 < v) (ht2 : 0 < t2) (hb : 0 < b) (ht1 : 0 < t1)
    (hvd : 0 < vd) (egm : gm = deriv (fun v ↦ b * vd * v / (1 + t1 * v + t2 * v ^ 2)) v) :
    gm = b * vd * (1 - t2 * v ^ 2) / (1 + t1 * v + t2 * v ^ 2) ^ 2 := by
  subst egm
  have hder : HasDerivAt (fun v ↦ b * vd * v / (1 + t1 * v + t2 * v ^ 2)) _ v :=
    ((hasDerivAt_id' _).const_mul (b * vd)).fun_div ((((hasDerivAt_id' _).const_mul t1).const_add 1).fun_add (((hasDerivAt_id' _).fun_pow 2).const_mul t2)) (by positivity)
  rw [hder.deriv]
  ring

/-- Adding a series resistance r to the channel resistance vd/cur gives a current of the same form, with t1 replaced by t1 + b·r and with b and t2 unchanged. -/
theorem series_resistance_shifts_linear_coefficient (v t2 b t1 vd r cur : ℝ) (hv : 0 < v) (ht2 : 0 < t2) (hb : 0 < b) (ht1 : 0 < t1)
    (hvd : 0 < vd) (hr : 0 < r) (ecur : cur = b * vd * v / (1 + t1 * v + t2 * v ^ 2)) :
    vd / (vd / cur + r) = b * vd * v / (1 + (t1 + b * r) * v + t2 * v ^ 2) := by
  subst ecur
  field_simp
  ring

/-- Adding a gate-independent scattering term k to the denominator gives a current of the original form, with b, t1 and t2 each divided by 1 + k. -/
theorem gate_independent_scattering_rescales_coefficients (v t2 b t1 vd k : ℝ) (hv : 0 < v) (ht2 : 0 < t2) (hb : 0 < b) (ht1 : 0 < t1)
    (hvd : 0 < vd) (hk : 0 < k) :
    b * vd * v / (1 + k + t1 * v + t2 * v ^ 2) = b / (1 + k) * vd * v / (1 + t1 * v / (1 + k) + t2 * v ^ 2 / (1 + k)) := by
  field_simp

/-- Dividing t2 by 1 + k at fixed overdrive changes the threshold error t2·v³ by −(k/(1 + k))·t2·v³. -/
theorem threshold_error_change_from_added_scattering (v t2 k : ℝ) (hv : 0 < v) (ht2 : 0 < t2) (hk : 0 < k) :
    t2 * v ^ 3 / (1 + k) - t2 * v ^ 3 = (-k) / (1 + k) * t2 * v ^ 3 := by
  field_simp
  ring

/-- The apparent overdrive v − t2·v³, which is the gate voltage minus the extracted threshold, has derivative 1 − 3·t2·v² with respect to the true overdrive v. -/
theorem derivative_of_apparent_overdrive (v t2 : ℝ) (hv : 0 < v) (ht2 : 0 < t2) :
    deriv (fun v ↦ v - t2 * v ^ 3) v = 1 - 3 * t2 * v ^ 2 := by
  have hder : HasDerivAt (fun v ↦ v - t2 * v ^ 3) _ v :=
    (hasDerivAt_id' _).fun_sub (((hasDerivAt_id' _).fun_pow 3).const_mul t2)
  rw [hder.deriv]
  ring

end TransconductanceSeriesResistanceAndYFunction
